import Mathlib

/-!
# Fields and electron density in a GaN/AlGaN/GaN stack

An undoped stack in equilibrium consists of a GaN cap (thickness t, permittivity ec), an AlGaN barrier (thickness d, permittivity eb) and a field-free GaN buffer. Polarisation puts fixed charges per area −s at the upper (cap/barrier) interface and +s at the lower (barrier/buffer) interface. Holes of sheet density p sit at the upper interface, electrons of sheet density n at the lower; q is the elementary charge. Fc and Fb are the electric fields in cap and barrier, positive into the crystal. The surface pins the conduction-band edge at the energy Phi above the Fermi level. Confinement and filling energies are neglected. Without holes and for q·s·d/eb > Phi, electrons hold the GaN conduction-band edge at the Fermi level at the lower interface, which gives their sheet density nthin. The theorems take the expressions for Fb, Fc and nthin as given.
-/

open Real

namespace FieldsAndElectronDensityInA

/-- The fields Fb = −(s − q·n)/eb and Fc = q·(n − p)/ec satisfy Gauss's law at the cap/barrier interface: the jump eb·Fb − ec·Fc of the displacement field equals the charge per area −s + q·p there. -/
theorem fields_satisfy_gauss_law_at_upper_interface (s q n p eb ec Fb Fc : ℝ) (hs : 0 < s) (hq : 0 < q) (hn : 0 < n) (hp : 0 < p)
    (heb : 0 < eb) (hec : 0 < ec) (eFb : Fb = (-(s - q * n)) / eb)
    (eFc : Fc = q * (n - p) / ec) :
    eb * Fb - ec * Fc = (-s) + q * p := by
  subst eFc eFb
  field_simp
  ring

/-- The electron sheet density without holes, nthin = (q·s·d/eb − Phi)/(q²·(t/ec + d/eb)), has the derivative −nthin/(ec·(t/ec + d/eb)) with respect to the cap thickness t. -/
theorem derivative_of_electron_density_in_cap_thickness (s q t d eb ec Phi nthin : ℝ) (hs : 0 < s) (hq : 0 < q) (ht : 0 < t) (hd : 0 < d)
    (heb : 0 < eb) (hec : 0 < ec) (hPhi : 0 < Phi)
    (enthin : nthin = (q * s * d / eb - Phi) / (q ^ 2 * (t / ec + d / eb))) :
    deriv (fun t ↦ (q * s * d / eb - Phi) / (q ^ 2 * (t / ec + d / eb))) t = (-nthin) / (ec * (t / ec + d / eb)) := by
  subst enthin
  have hder : HasDerivAt (fun t ↦ (q * s * d / eb - Phi) / (q ^ 2 * (t / ec + d / eb))) _ t :=
    (hasDerivAt_const _ (q * s * d / eb - Phi)).fun_div ((((hasDerivAt_id' _).div_const ec).add_const (d / eb)).const_mul (q ^ 2)) (by positivity)
  rw [hder.deriv]
  field_simp
  ring

end FieldsAndElectronDensityInA
